import Mathlib

/-!
# Gap between a cut opening and a fin: sensitivity to the linewidths

A cut opening lies to the left of a silicon fin, and the x axis points right, across the fin. X1 and X2 are the centre positions of the opening and the fin, W1 and W2 their full widths. l1 is the local displacement of the right edge of the opening and l2 that of the left edge of the fin, both counted positive along +x. Each feature is assumed to widen equally on both sides of its centre. The right edge of the opening is then at X1 + W1/2 + l1 and the left edge of the fin at X2 − W2/2 + l2. The gap is the position of the fin edge minus that of the opening edge.
-/

open Real

namespace GapBetweenACutOpeningAnd

/-- The derivative of the gap with respect to the full width of the cut opening, with the centres, the fin width and the local edge displacements held fixed, is −1/2. -/
theorem deriv_gap_wrt_cut_width (X1 X2 W1 W2 l1 l2 : ℝ) :
    deriv (fun W1 ↦ X2 - W2 / 2 + l2 - (X1 + W1 / 2 + l1)) W1 = (-1) / 2 := by
  have hder : HasDerivAt (fun W1 ↦ X2 - W2 / 2 + l2 - (X1 + W1 / 2 + l1)) _ W1 :=
    ((((hasDerivAt_id' _).div_const 2).const_add X1).add_const l1).const_sub (X2 - W2 / 2 + l2)
  rw [hder.deriv]
  ring

/-- The derivative of the gap with respect to the full width of the fin, with the centres, the cut width and the local edge displacements held fixed, is −1/2. -/
theorem deriv_gap_wrt_fin_width (X1 X2 W1 W2 l1 l2 : ℝ) :
    deriv (fun W2 ↦ X2 - W2 / 2 + l2 - (X1 + W1 / 2 + l1)) W2 = (-1) / 2 := by
  have hder : HasDerivAt (fun W2 ↦ X2 - W2 / 2 + l2 - (X1 + W1 / 2 + l1)) _ W2 :=
    ((((hasDerivAt_id' _).div_const 2).const_sub X2).add_const l2).sub_const (X1 + W1 / 2 + l1)
  rw [hder.deriv]
  ring

end GapBetweenACutOpeningAnd
